import Mathlib

/-!
# Potential and displacement in the oxide–nitride stack of a charge-trap memory cell

A sheet of stored charge lies in the midplane of a nitride layer of thickness 2d and permittivity en. On either side, an oxide of permittivity eo separates the nitride from a grounded planar electrode (gate or channel); t is the oxide thickness on the side considered. The layers are linear and isotropic. The potential is Fourier transformed along the channel, with wavenumber k, and obeys Laplace's equation within each layer. Per unit electric displacement at the electrode, the oxide potential at distance s from the electrode is sinh(ks)/(eo·k). Its continuation into the nitride is

φ(z) = sinh(kt)·cosh(kz)/(eo·k) + cosh(kt)·sinh(kz)/(en·k),

where z is the distance from the oxide–nitride interface toward the sheet. The displacement directed toward the electrode is en·dφ/dz there. Bsym denotes cosh(kt)·cosh(kd) + (en/eo)·sinh(kt)·sinh(kd). The quantities k, t, d, eo and en are positive.
-/

open Real

namespace PotentialAndDisplacementInTheOxide

/-- At the oxide–nitride interface, z = 0, the nitride potential φ equals the oxide potential there, sinh(kt)/(eo·k). -/
theorem potential_continuous_at_oxide_nitride_interface (k t eo en : ℝ) (hk : 0 < k) (ht : 0 < t) (heo : 0 < eo) (hen : 0 < en) :
    sinh (k * t) * cosh (k * 0) / (eo * k) + cosh (k * t) * sinh (k * 0) / (en * k) = sinh (k * t) / (eo * k) := by
  norm_num

/-- At the charge sheet, z = d, the displacement en·dφ/dz per unit displacement at the electrode equals Bsym = cosh(kt)·cosh(kd) + (en/eo)·sinh(kt)·sinh(kd). -/
theorem displacement_at_charge_sheet (k t d eo en Bsym : ℝ) (hk : 0 < k) (ht : 0 < t) (hd : 0 < d) (heo : 0 < eo)
    (hen : 0 < en)
    (eBsym : Bsym = cosh (k * t) * cosh (k * d) + en / eo * sinh (k * t) * sinh (k * d)) :
    en * deriv (fun z ↦ sinh (k * t) * cosh (k * z) / (eo * k) + cosh (k * t) * sinh (k * z) / (en * k)) d = Bsym := by
  subst eBsym
  have hder : HasDerivAt (fun z ↦ sinh (k * t) * cosh (k * z) / (eo * k) + cosh (k * t) * sinh (k * z) / (en * k)) _ d :=
    ((((hasDerivAt_id' _).const_mul k).cosh.const_mul (sinh (k * t))).div_const (eo * k)).fun_add ((((hasDerivAt_id' _).const_mul k).sinh.const_mul (cosh (k * t))).div_const (en * k))
  rw [hder.deriv]
  field_simp
  ring

end PotentialAndDisplacementInTheOxide
